import Mathlib

/-!
# Error propagation for two collision rates inferred from the viscosity of a two-dimensional Fermi liquid

A two-dimensional Fermi liquid with a parabolic band (a model of bilayer graphene) conserves momentum in collisions. Even angular harmonics of its distribution relax at the rate γ, odd harmonics m ≥ 3 at the assumed rate γ′m⁴. Its viscosity at wave number k is ν = v²F(q)/(4γ), where v is the Fermi velocity, q = (vk)²/(4γγ′), and F is a continued fraction. The conductivity σ is proportional to 1/(νk²). Readings of σ at two wave numbers, a and b, determine γ and γ′.

To first order, each reading's error obeys δln ν = −(1 − s) δln γ + s δln γ′, with s = −d ln F/d ln q; this relation is taken as given. In the theorems, sa and sb are the slopes s at readings a and b, and ea and eb are their errors δln ν = −δln σ.
-/

open Real

namespace ErrorPropagationForTwoCollisionRates

/-- For positive, distinct slopes sa and sb, the rate errors δln γ = (sa·eb − sb·ea)/(sb − sa) and δln γ′ = ((1 − sa)·eb − (1 − sb)·ea)/(sb − sa) satisfy the linearized error equation of reading a, −(1 − sa) δln γ + sa δln γ′ = ea. -/
theorem rate_errors_satisfy_equation_of_reading_a (sa sb ea eb : ℝ) (hsa : 0 < sa) (hsb : 0 < sb) (hne : sb - sa ≠ 0) :
    (-(1 - sa)) * (sa * eb - sb * ea) / (sb - sa) + sa * ((1 - sa) * eb - (1 - sb) * ea) / (sb - sa) = ea := by
  field_simp
  ring

/-- For positive, distinct slopes sa and sb, the same expressions for δln γ and δln γ′ satisfy the linearized error equation of reading b, −(1 − sb) δln γ + sb δln γ′ = eb. -/
theorem rate_errors_satisfy_equation_of_reading_b (sa sb ea eb : ℝ) (hsa : 0 < sa) (hsb : 0 < sb) (hne : sb - sa ≠ 0) :
    (-(1 - sb)) * (sa * eb - sb * ea) / (sb - sa) + sb * ((1 - sa) * eb - (1 - sb) * ea) / (sb - sa) = eb := by
  field_simp
  ring

/-- With the hydrodynamic slope sa = 0 (constant viscosity) and the tomographic slope sb = 1/6 (ν ∝ k^(−1/3)), the expression for the error δln γ′ of the odd-rate coefficient equals 6·eb − 5·ea. -/
theorem odd_rate_error_at_limiting_slopes (ea eb : ℝ) :
    ((1 - 0) * eb - (1 - 1 / 6) * ea) / (1 / 6 - 0) = 6 * eb - 5 * ea := by
  ring

end ErrorPropagationForTwoCollisionRates
